import Mathlib

/-!
# Depth limit of a masked dielectric etch that slows with aspect ratio

A round hole of constant diameter d is etched into a thick dielectric through a mask of initial thickness hm that recedes at constant rate rm. At depth L the etch rate is assumed to be r0/(1 + L/a): r0 is the rate at zero aspect ratio, and the length a = d·A_c is the depth at which the rate has halved, A_c being the corresponding aspect ratio. Integrating gives the depth Lt at time tt. The depth limit Lf is the depth at time hm/rm, when the mask is used up. The theorems take these closed forms as given.

The last theorem concerns a variant in which the remaining mask thickness h counts as part of the hole, so the rate is r0/(1 + (L + h)/a); sel = r0/rm is the selectivity at zero aspect ratio.
-/

open Real

namespace DepthLimitOfAMaskedDielectric

/-- At every positive time tt, the depth Lt = a(√(1 + 2·r0·tt/a) − 1) has time derivative r0/(1 + Lt/a). -/
theorem depth_formula_satisfies_rate_law (a r0 tt Lt : ℝ) (ha : 0 < a) (hr0 : 0 < r0) (htt : 0 < tt) (hne : 1 + Lt / a ≠ 0)
    (eLt : Lt = a * (√(1 + 2 * r0 * tt / a) - 1)) :
    deriv (fun tt ↦ a * (√(1 + 2 * r0 * tt / a) - 1)) tt = r0 / (1 + Lt / a) := by
  subst eLt
  have hder : HasDerivAt (fun tt ↦ a * (√(1 + 2 * r0 * tt / a) - 1)) _ tt :=
    ((((((hasDerivAt_id' _).const_mul (2 * r0)).div_const a).const_add 1).sqrt (by positivity)).sub_const 1).const_mul a
  rw [hder.deriv]
  grind

/-- At fixed a, r0 and rm, the derivative of the depth limit Lf with respect to the initial mask thickness hm is (r0/rm)/(1 + Lf/a), the selectivity at the bottom of the finished hole. -/
theorem depth_limit_gain_per_mask_thickness (a r0 rm hm Lf : ℝ) (ha : 0 < a) (hr0 : 0 < r0) (hrm : 0 < rm) (hhm : 0 < hm)
    (hne : 1 + Lf / a ≠ 0) (eLf : Lf = a * (√(1 + 2 * r0 * hm / (rm * a)) - 1)) :
    deriv (fun hm ↦ a * (√(1 + 2 * r0 * hm / (rm * a)) - 1)) hm = r0 / rm / (1 + Lf / a) := by
  subst eLf
  have hder : HasDerivAt (fun hm ↦ a * (√(1 + 2 * r0 * hm / (rm * a)) - 1)) _ hm :=
    ((((((hasDerivAt_id' _).const_mul (2 * r0)).div_const (rm * a)).const_add 1).sqrt (by positivity)).sub_const 1).const_mul a
  rw [hder.deriv]
  grind

/-- At fixed a, r0 and rm, the relative response of the depth limit to the initial mask thickness, (hm/Lf)·∂Lf/∂hm, equals (2a + Lf)/(2(a + Lf)). -/
theorem relative_response_of_depth_limit_to_mask_thickness (a r0 rm hm Lf : ℝ) (ha : 0 < a) (hr0 : 0 < r0) (hrm : 0 < rm) (hhm : 0 < hm)
    (hne : Lf ≠ 0) (hne1 : 2 * (a + Lf) ≠ 0)
    (eLf : Lf = a * (√(1 + 2 * r0 * hm / (rm * a)) - 1)) :
    hm * deriv (fun hm ↦ a * (√(1 + 2 * r0 * hm / (rm * a)) - 1)) hm / Lf = (2 * a + Lf) / (2 * (a + Lf)) := by
  subst eLf
  have hder : HasDerivAt (fun hm ↦ a * (√(1 + 2 * r0 * hm / (rm * a)) - 1)) _ hm :=
    ((((((hasDerivAt_id' _).const_mul (2 * r0)).div_const (rm * a)).const_add 1).sqrt (by positivity)).sub_const 1).const_mul a
  rw [hder.deriv]
  grind

/-- At fixed hm, r0 and rm, the relative response of the depth limit to the half-rate depth a, (a/Lf)·∂Lf/∂a, equals Lf/(2(a + Lf)). -/
theorem relative_response_of_depth_limit_to_half_rate_depth (a r0 rm hm Lf : ℝ) (ha : 0 < a) (hr0 : 0 < r0) (hrm : 0 < rm) (hhm : 0 < hm)
    (hne : Lf ≠ 0) (hne1 : 2 * (a + Lf) ≠ 0)
    (eLf : Lf = a * (√(1 + 2 * r0 * hm / (rm * a)) - 1)) :
    a * deriv (fun a ↦ a * (√(1 + 2 * r0 * hm / (rm * a)) - 1)) a / Lf = Lf / (2 * (a + Lf)) := by
  subst eLf
  have hder : HasDerivAt (fun a ↦ a * (√(1 + 2 * r0 * hm / (rm * a)) - 1)) _ a :=
    (hasDerivAt_id' _).fun_mul (((((hasDerivAt_const _ (2 * r0 * hm)).fun_div ((hasDerivAt_id' _).const_mul rm) (by positivity)).const_add 1).sqrt (by positivity)).sub_const 1)
  rw [hder.deriv]
  grind

/-- With the mask opening counted as part of the hole, the expression for the remaining mask thickness, h(L) = a(sel − 1) − L + (hm − a(sel − 1))·exp(−L/(a·sel)), equals hm at depth L = 0. -/
theorem variant_mask_formula_starts_at_initial_thickness (a hm sel : ℝ) (ha : 0 < a) (hhm : 0 < hm) (hsel : 0 < sel) :
    a * (sel - 1) - 0 + (hm - a * (sel - 1)) * exp ((-0) / (a * sel)) = hm := by
  norm_num

end DepthLimitOfAMaskedDielectric
